import Mathlib

/-!
# Counterintuitive orbital mixing in a two-orbital model of CuCl₄²⁻

In a two-orbital model of CuCl₄²⁻, a Cl 3s combination i and a Cu 4p orbital j have overlap s (0 < s < 1) and energies Hii = −Ha < Hjj = −Hb < 0. Their asymmetry is d = (Ha−Hb)/(Ha+Hb) and their coupling is Hij = κ·s·(Hii+Hjj)/2. The lower orbital is out of phase exactly when V = Hij−Hii·s is positive. In the first two theorems k is the coupling factor κ; in the last four it is the constant in the weighted rule κ = K′ = k+d²+d⁴(1−k).

Per electron in the lower orbital, qs is the Mulliken gross population of Cu 4p and ps the overlap population. With levels E₋ < E₊, the energies Hjj and Hij/s each equal E₊−(E₊−E₋)w, with weights w given by wj = qs²/(qs−ps/2) and wh = 2qs(1−qs)/ps, respectively.
-/

open Real

namespace CounterintuitiveOrbitalMixingInATwo

/-- The effective coupling V = Hij − Hii·s is the product of the overlap s, the magnitude (Ha + Hb)/2 of the mean orbital energy, and the margin 1 + d − k. -/
theorem effective_coupling_eq_overlap_mul_mean_energy_mul_margin (Ha Hb k s : ℝ) (hHa : 0 < Ha) (hHb : 0 < Hb) (hk : 0 < k) (hs : 0 < s) :
    k * s * ((-Ha) - Hb) / 2 + Ha * s = s * ((Ha + Hb) / 2) * (1 + (Ha - Hb) / (Ha + Hb) - k) := by
  field_simp
  ring

/-- At the threshold asymmetry d = k − 1, the orbital energy ratio Hjj/Hii = (1 − d)/(1 + d) equals 2/k − 1. -/
theorem energy_ratio_at_mixing_threshold (k : ℝ) (hk : 0 < k) (hne : 1 + (k - 1) ≠ 0) :
    (1 - (k - 1)) / (1 + (k - 1)) = 2 / k - 1 := by
  field_simp
  ring

/-- At fixed overlap population, the derivative of the weight wj with respect to the gross population qs is 2b − b², where b = qs/(qs − ps/2). The net Cu 4p population qs − ps/2 is assumed nonzero. -/
theorem copper_weight_deriv_gross_population (qs ps : ℝ) (hne : qs - ps / 2 ≠ 0) :
    deriv (fun qs ↦ qs ^ 2 / (qs - ps / 2)) qs = 2 * qs / (qs - ps / 2) - (qs / (qs - ps / 2)) ^ 2 := by
  have hder : HasDerivAt (fun qs ↦ qs ^ 2 / (qs - ps / 2)) _ qs :=
    ((hasDerivAt_id' _).fun_pow 2).fun_div ((hasDerivAt_id' _).sub_const (ps / 2)) hne
  rw [hder.deriv]
  field_simp
  ring

/-- At fixed gross population, the derivative of the weight wj with respect to the overlap population ps is b²/2, where b = qs/(qs − ps/2). The net Cu 4p population qs − ps/2 is assumed nonzero. -/
theorem copper_weight_deriv_overlap_population (qs ps : ℝ) (hne : qs - ps / 2 ≠ 0) :
    deriv (fun ps ↦ qs ^ 2 / (qs - ps / 2)) ps = (qs / (qs - ps / 2)) ^ 2 / 2 := by
  have hder : HasDerivAt (fun ps ↦ qs ^ 2 / (qs - ps / 2)) _ ps :=
    (hasDerivAt_const _ (qs ^ 2)).fun_div (((hasDerivAt_id' _).div_const 2).const_sub qs) hne
  rw [hder.deriv]
  field_simp
  ring

/-- At fixed nonzero overlap population, the derivative of the weight wh with respect to the gross population qs is 2(1 − 2qs)/ps. -/
theorem coupling_weight_deriv_gross_population (qs ps : ℝ) (hne : ps ≠ 0) :
    deriv (fun qs ↦ 2 * qs * (1 - qs) / ps) qs = 2 * (1 - 2 * qs) / ps := by
  have hder : HasDerivAt (fun qs ↦ 2 * qs * (1 - qs) / ps) _ qs :=
    (((hasDerivAt_id' _).const_mul 2).fun_mul ((hasDerivAt_id' _).const_sub 1)).div_const ps
  rw [hder.deriv]
  ring

/-- At fixed gross population, the derivative of the weight wh with respect to the overlap population ps is −wh/ps, for ps ≠ 0. -/
theorem coupling_weight_deriv_overlap_population (qs ps : ℝ) (hne : ps ≠ 0) :
    deriv (fun ps ↦ 2 * qs * (1 - qs) / ps) ps = (-(2 * qs * (1 - qs) / ps)) / ps := by
  have hder : HasDerivAt (fun ps ↦ 2 * qs * (1 - qs) / ps) _ ps :=
    (hasDerivAt_const _ (2 * qs * (1 - qs))).fun_div (hasDerivAt_id' _) hne
  rw [hder.deriv]
  ring

/-- At asymmetry d = 1, the weighted coupling factor K′ equals 2 for any positive constant k. -/
theorem weighted_factor_eq_two_at_unit_asymmetry (k : ℝ) (hk : 0 < k) :
    k + 1 ^ 2 + 1 ^ 4 * (1 - k) = 2 := by
  ring

/-- The weighted coupling factor K′ minus the threshold value 1 + d equals (k − 1)(1 − d⁴) − d(1 − d). -/
theorem weighted_factor_minus_threshold_eq (k d : ℝ) (hk : 0 < k) (hd : 0 < d) :
    k + d ^ 2 + d ^ 4 * (1 - k) - 1 - d = (k - 1) * (1 - d ^ 4) - d * (1 - d) := by
  ring

/-- The weighted coupling factor K′ minus the threshold value 1 + d factorises as (1 − d)[(k − 1)(1 + d + d² + d³) − d]. -/
theorem weighted_factor_minus_threshold_factorised (k d : ℝ) (hk : 0 < k) (hd : 0 < d) :
    k + d ^ 2 + d ^ 4 * (1 - k) - 1 - d = (1 - d) * ((k - 1) * (1 + d + d ^ 2 + d ^ 3) - d) := by
  ring

/-- For the constant k = 7/4, the weighted coupling factor K′ minus the threshold value 1 + d equals (1 − d)(3 − d + 3d² + 3d³)/4. -/
theorem weighted_factor_minus_threshold_at_seven_fourths (d : ℝ) (hd : 0 < d) :
    7 / 4 + d ^ 2 + d ^ 4 * (1 - 7 / 4) - 1 - d = (1 - d) * (3 - d + 3 * d ^ 2 + 3 * d ^ 3) / 4 := by
  ring

end CounterintuitiveOrbitalMixingInATwo
